import Mathlib

/-!
# Diffusion of self-interstitials with reversible traps

Free self-interstitials of concentration C_I diffuse with constant diffusivity D_I through an isothermal crystal, with flux −D_I∇C_I. Immobile traps of uniform density C_T each hold at most one interstitial; C_B is the bound concentration and C = C_I + C_B the total. Capture, at rate k_f·C_I·(C_T − C_B), and release, at rate k_r·C_B, are in local equilibrium with constant K = k_f/k_r.

The theorems use the positive dimensionless variables u = K·C_I and b = K·C_T. The trapping isotherm is K·C_B = bu/(1+u), so K·C = u + bu/(1+u). Derivatives are taken with respect to u at fixed b.

The effective diffusivity of the total concentration is D_eff = D_I·dC_I/dC. Wrongly treating the free fraction f = C_I/C as constant in space gives instead D_w = D_I·f. Their ratio is ρ = D_eff/D_w.
-/

open Real

namespace DiffusionOfSelfInterstitialsWithReversible

/-- The free fraction f = C_I/C = u/(u + bu/(1+u)) equals 1/(1 + b/(1+u)). -/
theorem free_fraction_eq (u b : ℝ) (hu : 0 < u) (hb : 0 < b) :
    u / (u + b * u / (1 + u)) = 1 / (1 + b / (1 + u)) := by
  field_simp

/-- The derivative of the free fraction with respect to u is df/du = b/(1+u+b)². -/
theorem deriv_free_fraction (u b : ℝ) (hu : 0 < u) (hb : 0 < b) :
    deriv (fun u ↦ 1 / (1 + b / (1 + u))) u = b / (1 + u + b) ^ 2 := by
  have hder : HasDerivAt (fun u ↦ 1 / (1 + b / (1 + u))) _ u :=
    (hasDerivAt_const _ 1).fun_div (((hasDerivAt_const _ b).fun_div ((hasDerivAt_id' _).const_add 1) (by positivity)).const_add 1) (by positivity)
  rw [hder.deriv]
  field_simp
  ring

/-- With the bound concentration K·C_B = bu/(1+u), the scaled capture rate u·(b − K·C_B) equals the scaled release rate K·C_B. -/
theorem isotherm_balances_capture_and_release (u b : ℝ) (hu : 0 < u) (hb : 0 < b) :
    u * (b - b * u / (1 + u)) = b * u / (1 + u) := by
  field_simp
  ring

/-- The slope of the trapping isotherm, d(K·C_B)/du = dC_B/dC_I, is b/(1+u)². -/
theorem isotherm_slope (u b : ℝ) (hu : 0 < u) (hb : 0 < b) :
    deriv (fun u ↦ b * u / (1 + u)) u = b / (1 + u) ^ 2 := by
  have hder : HasDerivAt (fun u ↦ b * u / (1 + u)) _ u :=
    ((hasDerivAt_id' _).const_mul b).fun_div ((hasDerivAt_id' _).const_add 1) (by positivity)
  rw [hder.deriv]
  ring

/-- The reciprocal of the slope d(K·C)/du, assumed nonzero, equals 1/(1 + b/(1+u)²). This reciprocal is D_eff/D_I. -/
theorem reciprocal_slope_of_total_concentration (u b : ℝ) (hu : 0 < u) (hb : 0 < b) (hne : deriv (fun u ↦ u + b * u / (1 + u)) u ≠ 0) :
    1 / deriv (fun u ↦ u + b * u / (1 + u)) u = 1 / (1 + b / (1 + u) ^ 2) := by
  have hder : HasDerivAt (fun u ↦ u + b * u / (1 + u)) _ u :=
    (hasDerivAt_id' _).fun_add (((hasDerivAt_id' _).const_mul b).fun_div ((hasDerivAt_id' _).const_add 1) (by positivity))
  rw [hder.deriv]
  ring

/-- The ratio of the effective to the wrong diffusivity, ρ = (1 + b/(1+u))/(1 + b/(1+u)²), equals 1 + bu/((1+u)² + b). -/
theorem diffusivity_ratio_eq (u b : ℝ) (hu : 0 < u) (hb : 0 < b) :
    (1 + b / (1 + u)) / (1 + b / (1 + u) ^ 2) = 1 + b * u / ((1 + u) ^ 2 + b) := by
  field_simp
  ring

/-- The derivative of the diffusivity ratio ρ = 1 + bu/((1+u)² + b) with respect to u is b(1 + b − u²)/((1+u)² + b)². -/
theorem deriv_diffusivity_ratio (u b : ℝ) (hu : 0 < u) (hb : 0 < b) :
    deriv (fun u ↦ 1 + b * u / ((1 + u) ^ 2 + b)) u = b * (1 + b - u ^ 2) / ((1 + u) ^ 2 + b) ^ 2 := by
  have hder : HasDerivAt (fun u ↦ 1 + b * u / ((1 + u) ^ 2 + b)) _ u :=
    (((hasDerivAt_id' _).const_mul b).fun_div ((((hasDerivAt_id' _).const_add 1).fun_pow 2).add_const b) (by positivity)).const_add 1
  rw [hder.deriv]
  ring

end DiffusionOfSelfInterstitialsWithReversible
